import Mathlib

/-!
# Spin–orbit coupling in the Paschen–Back limit: ladder coefficients and second-order shift

An LS term of an atom in a strong magnetic field B along z has the Hamiltonian H = E₀ + b(L_z + 2S_z) + A L·S, with b = μ_B B and angular momenta in units of ħ. The perturbation A L·S couples |M_L, M_S⟩ to |M_L+1, M_S−1⟩, lower by b, with matrix element A c₊/2, and to |M_L−1, M_S+1⟩, higher by b, with matrix element A c₋/2. The second-order energy shift is therefore (A²/b)(c₊² − c₋²)/4.

LL and SS are the quantum numbers L and S; qq and ms are the projections M_L and M_S. The theorems take these four as positive reals. Further, uL = L(L+1) − M_L² and uS = S(S+1) − M_S². The premises cp2 = (uL − qq)(uS + ms) and cm2 = (uL + qq)(uS − ms) give c₊² and c₋², respectively.
-/

open Real

namespace SpinOrbitCouplingInThePaschen

/-- The squared coefficient c₊² = (uL − M_L)(uS + M_S) equals [L(L+1) − M_L(M_L+1)]·[S(S+1) − M_S(M_S−1)], the product of the squared ladder coefficients for raising M_L and lowering M_S. -/
theorem coupling_coefficient_sq_eq_product_of_ladder_factors (LL SS qq ms uL uS cp2 : ℝ) (hLL : 0 < LL) (hSS : 0 < SS) (hqq : 0 < qq) (hms : 0 < ms)
    (euL : uL = LL * (LL + 1) - qq ^ 2) (euS : uS = SS * (SS + 1) - ms ^ 2)
    (ecp2 : cp2 = (uL - qq) * (uS + ms)) :
    cp2 = (LL * (LL + 1) - qq * (qq + 1)) * (SS * (SS + 1) - ms * (ms - 1)) := by
  subst ecp2 euS euL
  ring

/-- The coefficient (c₊² − c₋²)/4 of A²/b in the second-order spin–orbit shift equals (M_S·uL − M_L·uS)/2. -/
theorem second_order_shift_coefficient_in_terms_of_projections (LL SS qq ms uL uS cm2 cp2 : ℝ) (hLL : 0 < LL) (hSS : 0 < SS) (hqq : 0 < qq)
    (hms : 0 < ms) (euL : uL = LL * (LL + 1) - qq ^ 2) (euS : uS = SS * (SS + 1) - ms ^ 2)
    (ecm2 : cm2 = (uL + qq) * (uS - ms)) (ecp2 : cp2 = (uL - qq) * (uS + ms)) :
    (cp2 - cm2) / 4 = (ms * uL - qq * uS) / 2 := by
  subst ecp2 ecm2 euS euL
  ring

end SpinOrbitCouplingInThePaschen
